import Mathlib

/-!
# Dopant in silicon reacting with a metal silicide: Gibbs energy and ionised acceptors

A silicide reacts with dopant dissolved uniformly in a fixed volume of silicon, MSiₓ + y D → MDᵧ + x Si (for example, HfSi₂ and boron forming HfB₂). Temperature and pressure are fixed, both compounds are pure, and silicon has unit activity. Concentrations are in moles per volume.

Here yy is the coefficient y, rt is RT, and dl is the molar Gibbs energy of formation of MDᵧ minus that of MSiₓ. The dissolved dopant concentration is cc, its initial value is cin, and xi is the extent of reaction per volume, so cc = cin − yy·xi. Henry's law is assumed: the dopant activity is cc/ch, with ch constant.

A second model assumes fully ionised, dilute acceptors, Boltzmann carriers and neutrality. The hole concentration p then obeys p(p − cc) = ni², with ni the intrinsic carrier concentration, and the activity fixes the product qq = cc·p.
-/

open Real

namespace DopantInSiliconReactingWithA

/-- Under Henry's law, −yy times the derivative with respect to cc of the Gibbs energy per volume, (cin − cc)·dl/yy + rt·cc·(ln(cc/ch) − 1) up to a constant, equals the reaction Gibbs energy dl − yy·rt·ln(cc/ch). -/
theorem reaction_gibbs_energy_from_concentration_derivative (cc yy rt ch cin dl : ℝ) (hcc : 0 < cc) (hyy : 0 < yy) (hrt : 0 < rt) (hch : 0 < ch)
    (hcin : 0 < cin) :
    (-yy) * deriv (fun cc ↦ (cin - cc) * dl / yy + rt * cc * (log (cc / ch) - 1)) cc = dl - yy * rt * log (cc / ch) := by
  have hder : HasDerivAt (fun cc ↦ (cin - cc) * dl / yy + rt * cc * (log (cc / ch) - 1)) _ cc :=
    ((((hasDerivAt_id' _).const_sub cin).mul_const dl).div_const yy).fun_add (((hasDerivAt_id' _).const_mul rt).fun_mul ((((hasDerivAt_id' _).div_const ch).log (by positivity)).sub_const 1))
  rw [hder.deriv]
  field_simp
  ring

/-- Under Henry's law, the derivative of the reaction Gibbs energy with respect to the extent per volume xi is yy²·rt/(cin − yy·xi), provided the remaining dopant concentration cin − yy·xi is nonzero. -/
theorem slope_of_reaction_gibbs_energy_with_extent (yy rt ch cin xi dl : ℝ) (hyy : 0 < yy) (hrt : 0 < rt) (hch : 0 < ch) (hcin : 0 < cin)
    (hxi : 0 < xi) (hne : cin - yy * xi ≠ 0) :
    deriv (fun xi ↦ dl - yy * rt * log ((cin - yy * xi) / ch)) xi = yy ^ 2 * rt / (cin - yy * xi) := by
  have hder : HasDerivAt (fun xi ↦ dl - yy * rt * log ((cin - yy * xi) / ch)) _ xi :=
    ((((((hasDerivAt_id' _).const_mul yy).const_sub cin).div_const ch).log (by positivity)).const_mul (yy * rt)).const_sub dl
  rw [hder.deriv]
  field_simp

/-- For positive qq and ni, the acceptor concentration cc = qq/√(qq + ni²) and the hole concentration p = qq/cc satisfy p(p − cc) = ni², the combined condition of neutrality and mass action. -/
theorem ionised_acceptor_concentration_satisfies_carrier_balance (ni qq : ℝ) (hni : 0 < ni) (hqq : 0 < qq) :
    qq / (qq / √(qq + ni ^ 2)) * (qq / (qq / √(qq + ni ^ 2)) - qq / √(qq + ni ^ 2)) = ni ^ 2 := by
  field_simp
  rw [Real.sq_sqrt (by positivity)]
  ring

end DopantInSiliconReactingWithA
